import Mathlib

/-!
# Reignition of a pulsed discharge from residual electrons

A discharge is switched off for a time tf and then on for a time tn, periodically. Electrons are lost at the frequency nd, and electron-impact ionisation, their only source, stops while the power is off. When the power returns, the electron density regrows with the constant ionisation frequency ni until it reaches its continuous-wave value, where it is held until the pulse ends. The time t counts from the return of the power. The density during regrowth, divided by the continuous-wave value, is exp(−nd·tf + (ni − nd)·t), and the reignition delay is nd·tf/(ni − nd). The symbol d is the relative excess of ni over nd, so that ni = (1 + d)·nd. Where the loss frequency differs between the phases, it is na with the power off and nd with the power on.
-/

open Real

namespace ReignitionOfAPulsedDischargeFrom

/-- During regrowth, the time derivative of the relative electron density equals the net growth rate ni − nd times that density. -/
theorem deriv_regrowth_density_eq_net_rate_mul_density (nd ni tf t : ℝ) (hnd : 0 < nd) (hni : 0 < ni) (htf : 0 < tf) (ht : 0 < t) :
    deriv (fun t ↦ exp ((-nd) * tf + (ni - nd) * t)) t = (ni - nd) * exp ((-nd) * tf + (ni - nd) * t) := by
  have hder : HasDerivAt (fun t ↦ exp ((-nd) * tf + (ni - nd) * t)) _ t :=
    (((hasDerivAt_id' _).const_mul (ni - nd)).const_add ((-nd) * tf)).exp
  rw [hder.deriv]
  ring

/-- With the ionisation frequency equal to ni during the reignition delay and to nd for the rest of the pulse, its total over one period equals the loss frequency times the period. -/
theorem ionisation_over_period_eq_loss_over_period (nd ni tf tn : ℝ) (hnd : 0 < nd) (hni : 0 < ni) (htf : 0 < tf) (htn : 0 < tn)
    (hne : ni - nd ≠ 0) :
    ni * nd * tf / (ni - nd) + nd * (tn - nd * tf / (ni - nd)) = nd * (tf + tn) := by
  field_simp
  ring

/-- If the ionisation frequency during regrowth exceeds the loss frequency by the relative amount d, the reignition delay is the off time divided by d. -/
theorem reignition_delay_eq_off_time_div_relative_excess (nd tf d : ℝ) (hnd : 0 < nd) (htf : 0 < tf) (hd : 0 < d) (hne : (1 + d) * nd - nd ≠ 0) :
    nd * tf / ((1 + d) * nd - nd) = tf / d := by
  grind

/-- At the duty cycle na/(ni − nd + na), the net growth rate times the duty cycle equals the off-phase loss frequency times the fraction of the period with the power off. -/
theorem growth_balances_off_phase_loss_at_threshold_duty_cycle (nd ni na : ℝ) (hnd : 0 < nd) (hni : 0 < ni) (hna : 0 < na) (hne : ni - nd + na ≠ 0) :
    (ni - nd) * na / (ni - nd + na) = na * (1 - na / (ni - nd + na)) := by
  field_simp
  ring

end ReignitionOfAPulsedDischargeFrom
